import Mathlib

/-!
# Resistor voltage of an RC-triggered supply clamp during a linear power-up

An RC-triggered supply clamp senses the supply through a timing resistor from the rail to a node and a capacitor from that node to ground. Resistance and capacitance are constant, and the inverter input connected to the node draws no current. Rail and node start at zero voltage. The rail then rises linearly to its final value and stays there.

The slope of the rail voltage during the ramp is s, the time since the start of the ramp is t, and the time constant, resistance times capacitance, is T. The voltage across the resistor during the ramp is s·T·(1 − exp(−t/T)). It peaks at the end of the ramp. The ratio of this peak to the final rail voltage is (1 − exp(−x))/x, where x is the ramp duration divided by T.
-/

open Real

namespace ResistorVoltageOfAnRcTriggered

/-- During the ramp, the resistor voltage s·T·(1 − exp(−t/T)) satisfies the circuit's differential equation: its time derivative plus the voltage divided by T equals the supply slope s. -/
theorem ramp_resistor_voltage_satisfies_circuit_equation (s t T : ℝ) (hs : 0 < s) (ht : 0 < t) (hT : 0 < T) :
    deriv (fun t ↦ s * T * (1 - exp ((-t) / T))) t + s * T * (1 - exp ((-t) / T)) / T = s := by
  have hder : HasDerivAt (fun t ↦ s * T * (1 - exp ((-t) / T))) _ t :=
    (((hasDerivAt_id' _).fun_neg.div_const T).exp.const_sub 1).const_mul (s * T)
  rw [hder.deriv]
  field_simp
  ring

/-- The derivative of the normalized peak resistor voltage (1 − exp(−x))/x with respect to the normalized ramp duration x is ((1 + x)·exp(−x) − 1)/x², for positive x. -/
theorem deriv_normalized_peak_resistor_voltage (x : ℝ) (hx : 0 < x) :
    deriv (fun x ↦ (1 - exp (-x)) / x) x = ((1 + x) * exp (-x) - 1) / x ^ 2 := by
  have hder : HasDerivAt (fun x ↦ (1 - exp (-x)) / x) _ x :=
    ((hasDerivAt_id' _).fun_neg.exp.const_sub 1).fun_div (hasDerivAt_id' _) (by positivity)
  rw [hder.deriv]
  ring

end ResistorVoltageOfAnRcTriggered
